import Mathlib

/-!
# Sensitivity of the effective radius of a tapered channel to its end radii

A vertical transistor channel is surrounded by a single gate. Its radius changes linearly along the wall, from ra at the top to rb at the bottom. In the gradual-channel model (steady drift of an electron sheet on the wall, with constant mobility, threshold voltage and gate capacitance per area), it carries the same current as a cylinder of the same wall length and radius R_eff = (rb − ra)/log(rb/ra), where log is the natural logarithm. The mobility inferred from the current is inversely proportional to R_eff. To first order, the relative errors of ra and rb therefore enter it with a minus sign and the weights ∂log R_eff/∂log ra and ∂log R_eff/∂log rb. The theorems compute these weights, taking the formula for R_eff as given. They assume that ra and rb are positive and unequal, and that log(rb/ra) and R_eff are nonzero.
-/

open Real

namespace SensitivityOfTheEffectiveRadiusOf

/-- At fixed bottom radius rb, the logarithmic derivative of the effective radius with respect to the top radius, (ra/R_eff)·∂R_eff/∂ra, equals (R_eff − ra)/(rb − ra). -/
theorem effective_radius_log_derivative_top_radius (ra rb : ℝ) (hra : 0 < ra) (hrb : 0 < rb) (hne : (rb - ra) / log (rb / ra) ≠ 0)
    (hne1 : log (rb / ra) ≠ 0) (hne2 : rb - ra ≠ 0) :
    ra * deriv (fun ra ↦ (rb - ra) / log (rb / ra)) ra / ((rb - ra) / log (rb / ra)) = ((rb - ra) / log (rb / ra) - ra) / (rb - ra) := by
  have hder : HasDerivAt (fun ra ↦ (rb - ra) / log (rb / ra)) _ ra :=
    ((hasDerivAt_id' _).const_sub rb).fun_div (((hasDerivAt_const _ rb).fun_div (hasDerivAt_id' _) (by positivity)).log (by positivity)) hne1
  rw [hder.deriv]
  field_simp
  ring

/-- At fixed top radius ra, the logarithmic derivative of the effective radius with respect to the bottom radius, (rb/R_eff)·∂R_eff/∂rb, equals (rb − R_eff)/(rb − ra). -/
theorem effective_radius_log_derivative_bottom_radius (ra rb : ℝ) (hra : 0 < ra) (hrb : 0 < rb) (hne : (rb - ra) / log (rb / ra) ≠ 0)
    (hne1 : log (rb / ra) ≠ 0) (hne2 : rb - ra ≠ 0) :
    rb * deriv (fun rb ↦ (rb - ra) / log (rb / ra)) rb / ((rb - ra) / log (rb / ra)) = (rb - (rb - ra) / log (rb / ra)) / (rb - ra) := by
  have hder : HasDerivAt (fun rb ↦ (rb - ra) / log (rb / ra)) _ rb :=
    ((hasDerivAt_id' _).sub_const ra).fun_div (((hasDerivAt_id' _).div_const ra).log (by positivity)) hne1
  rw [hder.deriv]
  field_simp

end SensitivityOfTheEffectiveRadiusOf
